import Mathlib

/-!
# Capture of excess self-interstitials by fillable centres in silicon

Silicon contains self-interstitials at a relative excess ux = C/Cx − 1 over their equilibrium concentration Cx, where C is their actual concentration. Immobile carbon-related centres each hold at most one interstitial. An empty centre captures from the lattice at rate kx·C. A filled one emits back at rate ex, or passes its interstitial at rate rx to an internal sink held at equilibrium, which refills empty centres at rate rx·ax.

Here ax = kx·Cx/ex is the equilibrium ratio of filled to empty centres, tx the equilibrium filled fraction, thx the filled fraction at excess ux, and px = ex/(ex + rx) the probability that a filled centre emits to the lattice. In the last theorem, w is the relative excess, bx stands for tx·px, and w/(1 + bx·w) is the net capture rate per centre divided by kx·Cx·(1 − tx)·(1 − px).
-/

open Real

namespace CaptureOfExcessSelfInterstitialsBy

/-- At the filled fraction thx = ax·(1 + px·ux)/(1 + ax·(1 + px·ux)), the net rate at which a centre captures interstitials from the lattice equals its net rate of transfer into the sink. -/
theorem net_capture_eq_net_transfer_to_sink (kx ex rx Cx ux ax px thx : ℝ) (hkx : 0 < kx) (hex : 0 < ex) (hrx : 0 < rx)
    (hCx : 0 < Cx) (hux : 0 < ux) (eax : ax = kx * Cx / ex) (epx : px = ex / (ex + rx))
    (ethx : thx = ax * (1 + px * ux) / (1 + ax * (1 + px * ux))) :
    kx * Cx * (1 + ux) * (1 - thx) - ex * thx = rx * thx - rx * ax * (1 - thx) := by
  subst ethx epx eax
  field_simp
  ring

/-- At the filled fraction thx, the net capture rate per centre is proportional to ux/(1 + tx·px·ux), with the coefficient kx·Cx·(1 − tx)·(1 − px). -/
theorem net_capture_rate_saturates_with_excess (kx ex rx Cx ux px ax thx tx : ℝ) (hkx : 0 < kx) (hex : 0 < ex) (hrx : 0 < rx)
    (hCx : 0 < Cx) (hux : 0 < ux) (epx : px = ex / (ex + rx)) (eax : ax = kx * Cx / ex)
    (ethx : thx = ax * (1 + px * ux) / (1 + ax * (1 + px * ux))) (etx : tx = ax / (1 + ax)) :
    kx * Cx * (1 + ux) * (1 - thx) - ex * thx = kx * Cx * (1 - tx) * (1 - px) * ux / (1 + tx * px * ux) := by
  subst etx ethx eax epx
  field_simp
  ring

/-- The derivative of w/bx − ln(1 + bx·w)/bx² with respect to the relative excess w is the scaled capture rate w/(1 + bx·w). -/
theorem deriv_capture_potential_eq_scaled_capture_rate (bx w : ℝ) (hbx : 0 < bx) (hw : 0 < w) :
    deriv (fun w ↦ w / bx - log (1 + bx * w) / bx ^ 2) w = w / (1 + bx * w) := by
  have hder : HasDerivAt (fun w ↦ w / bx - log (1 + bx * w) / bx ^ 2) _ w :=
    ((hasDerivAt_id' _).div_const bx).fun_sub (((((hasDerivAt_id' _).const_mul bx).const_add 1).log (by positivity)).div_const (bx ^ 2))
  rw [hder.deriv]
  field_simp
  ring

end CaptureOfExcessSelfInterstitialsBy
